import Mathlib

/-!
# The Clem variational vortex: identities for the Ginzburg–Landau energy

A straight vortex in a uniform Ginzburg–Landau superconductor has order-parameter amplitude f(r) and vector potential A = Φ₀(1 − w(r))/(2πr) in the azimuthal direction, so its induction is b = −Φ₀w′/(2πr). With penetration depth λ and coherence length ξ, its energy per unit length is E₀ = Φ₀²/(4πμ₀λ²) times

∫ r dr [(1 − f²)²/(2ξ²) + f′² + f²w²/r² + λ²w′²/r²].

In the theorems, r is the distance from the axis, lam is λ, P is the flux quantum Φ₀, and m is the vacuum permeability μ₀. The real numbers p, pd, q and qd stand for f, df/dr, w and dw/dr at r. Clem's trial amplitude is fC = r/RC, where RC = √(r² + x²) and x is the variational core radius.
-/

open Real

namespace TheClemVariationalVortexIdentitiesFor

/-- The field energy density b²/(2μ₀), multiplied by the circumference 2πr, equals E₀ λ²w′²/r. -/
theorem field_energy_per_radius_eq (r lam P m qd : ℝ) (hr : 0 < r) (hlam : 0 < lam) (hP : 0 < P) (hm : 0 < m) :
    2 * π * r * (P * qd / (2 * π * r)) ^ 2 / (2 * m) = P ^ 2 / (4 * π * m * lam ^ 2) * lam ^ 2 * qd ^ 2 / r := by
  field_simp
  ring

/-- For Clem's trial amplitude, 1 − fC² equals x²/RC², the squared core radius divided by r² + x². -/
theorem one_sub_trial_amplitude_sq (r x RC fC : ℝ) (hr : 0 < r) (hx : 0 < x) (eRC : RC = √(r ^ 2 + x ^ 2))
    (efC : fC = r / RC) :
    1 - fC ^ 2 = x ^ 2 / RC ^ 2 := by
  subst efC eRC
  field_simp
  rw [Real.sq_sqrt (by positivity)]
  ring

/-- For ξ² = 2λ², the bracket in the energy integral equals (f′ − fw/r)² + (λw′/r + (1 − f²)/(2λ))² minus (w′(1 − f²) − 2ff′w)/r. The last numerator is the derivative of w(1 − f²), written out by the product rule. -/
theorem energy_density_eq_two_squares_sub_derivative_term (r lam p pd q qd : ℝ) (hr : 0 < r) (hlam : 0 < lam) :
    (1 - p ^ 2) ^ 2 / (4 * lam ^ 2) + pd ^ 2 + p ^ 2 * q ^ 2 / r ^ 2 + lam ^ 2 * qd ^ 2 / r ^ 2 = (pd - p * q / r) ^ 2 + (lam * qd / r + (1 - p ^ 2) / (2 * lam)) ^ 2 - (qd * (1 - p ^ 2) - 2 * p * pd * q) / r := by
  field_simp
  ring

end TheClemVariationalVortexIdentitiesFor
